import Mathlib

/-!
# Caesium loading of a sputtered GaAs surface

A beam of Cs⁺ ions sputters GaAs whose bulk contains no caesium. Each ion brings one Cs atom, and f is the fraction of the projectiles that comes to rest in the target. Yt is the number of Ga and As atoms together sputtered per ion from the loaded surface in the steady state. The relative sputtering probability rr is the Cs yield per Cs surface fraction, divided by the matrix yield per matrix surface fraction. In the steady state the Cs fraction of the surface atoms is f/(f + rr·Yt).

The approach to the steady state is modelled by a fully mixed surface layer with a constant number Nn of atoms per unit area, in which all retained projectiles come to rest. Ph is the fluence (incident ions per unit area), cf the Cs fraction in the layer at this fluence, and kp the constant ratio of Cs yield to Cs fraction.
-/

open Real

namespace CaesiumLoadingOfASputteredGaas

/-- The derivative of the steady-state caesium fraction f/(f + rr·Yt) with respect to the matrix yield Yt, at fixed f and rr, is −f·rr/(f + rr·Yt)². -/
theorem deriv_steady_caesium_fraction_wrt_matrix_yield (f Yt rr : ℝ) (hf : 0 < f) (hYt : 0 < Yt) (hrr : 0 < rr) :
    deriv (fun Yt ↦ f / (f + rr * Yt)) Yt = (-f) * rr / (f + rr * Yt) ^ 2 := by
  have hder : HasDerivAt (fun Yt ↦ f / (f + rr * Yt)) _ Yt :=
    (hasDerivAt_const _ f).fun_div (((hasDerivAt_id' _).const_mul rr).const_add f) (by positivity)
  rw [hder.deriv]
  ring

/-- The caesium fraction cf = (f/kp)·(1 − exp(−kp·Ph/Nn)) satisfies the caesium balance of the mixed layer: Nn times its derivative with respect to the fluence Ph equals f − kp·cf. -/
theorem caesium_fraction_satisfies_layer_balance (f kp Ph Nn cf : ℝ) (hf : 0 < f) (hkp : 0 < kp) (hPh : 0 < Ph) (hNn : 0 < Nn)
    (ecf : cf = f / kp * (1 - exp ((-kp) * Ph / Nn))) :
    Nn * deriv (fun Ph ↦ f / kp * (1 - exp ((-kp) * Ph / Nn))) Ph = f - kp * cf := by
  subst ecf
  have hder : HasDerivAt (fun Ph ↦ f / kp * (1 - exp ((-kp) * Ph / Nn))) _ Ph :=
    ((((hasDerivAt_id' _).const_mul (-kp)).div_const Nn).exp.const_sub 1).const_mul (f / kp)
  rw [hder.deriv]
  field_simp
  ring

end CaesiumLoadingOfASputteredGaas
